import Mathlib

/-!
# Counting covalent spin states of n electrons on n centres

Consider n electrons in n orthonormal orbitals, each singly occupied (covalent states; n = 10 for the π system of naphthalene). The number of multiplets of total spin s, in units of ħ, is f(n,s) = (2s+1) n!/[(n/2+s+1)! (n/2−s)!].

The following expressions are taken as given. The ratio f(n,s+1)/f(n,s) is (2s+3)(n−2s)/[(2s+1)(n+2s+4)]. The symbol rx = 3n/(n+4) is the ratio of triplet to singlet multiplets for even n. The symbol px = (n−2s)(n+2s+2)/[4n(n−1)] is f(n−2,s)/f(n,s), the fraction of spin-s multiplets that survive when two electrons i and j are constrained to a pair singlet. The symbol cx = [s(s+1)−3n/4]/[n(n−1)] is the mean of their spin product sᵢ·sⱼ over covalent states of spin s and fixed projection. The pair-singlet projector is 1/4 − sᵢ·sⱼ.

The theorems are algebraic identities between these expressions, with n and s treated as real numbers.
-/

open Real

namespace CountingCovalentSpinStatesOfN

/-- For n > 0 and s > 0, the numerator (2s+3)(n−2s) of the multiplet ratio f(n,s+1)/f(n,s) minus its denominator (2s+1)(n+2s+4) equals 2[n+2−4(s+1)²]. -/
theorem count_ratio_numerator_minus_denominator (n s : ℝ) (hn : 0 < n) (hs : 0 < s) :
    (2 * s + 3) * (n - 2 * s) - (2 * s + 1) * (n + 2 * s + 4) = 2 * (n + 2 - 4 * (s + 1) ^ 2) := by
  ring

/-- For n > 0, the expression for the multiplet ratio f(n,s+1)/f(n,s) reduces at s = 0 to the triplet-to-singlet ratio rx = 3n/(n+4). -/
theorem count_ratio_at_spin_zero_eq_triplet_singlet_ratio (n rx : ℝ) (hn : 0 < n) (hne : (2 * 0 + 1) * (n + 2 * 0 + 4) ≠ 0)
    (erx : rx = 3 * n / (n + 4)) :
    (2 * 0 + 3) * (n - 2 * 0) / ((2 * 0 + 1) * (n + 2 * 0 + 4)) = rx := by
  subst erx
  ring

/-- For n > 0, n ≠ 1 and s > 0, the expression px for the fraction of multiplets that survive a pair-singlet constraint equals 1/4 minus the expression cx for the mean spin product of the pair. -/
theorem pair_singlet_fraction_eq_quarter_minus_mean_spin_product (n s cx px : ℝ) (hn : 0 < n) (hs : 0 < s) (hne : n * (n - 1) ≠ 0)
    (hne1 : 4 * n * (n - 1) ≠ 0) (ecx : cx = (s * (s + 1) - 3 * n / 4) / (n * (n - 1)))
    (epx : px = (n - 2 * s) * (n + 2 * s + 2) / (4 * n * (n - 1))) :
    px = 1 / 4 - cx := by
  subst epx ecx
  grind

end CountingCovalentSpinStatesOfN
